import Mathlib

/-!
# Electron yield of a thin film under X-rays

X-rays enter a uniform flat film of thickness t at an angle θ from the surface normal and are absorbed with coefficient μ. The flux falls with depth z as exp(−z/L), where L = cos θ/μ is the attenuation depth along the normal. An absorption event at depth z delivers on average G·exp(−z/le) electrons to the vacuum, where le is the escape depth along the normal. Yf is the number of electrons per second that leave the surface because of absorption in the film, divided by I₀G, with I₀ the number of photons entering per second. The emitted electrons originate at depths weighted by exp(−kap·z), with kap = 1/le + 1/L, also written k. Their mean depth of origin is greater than t/(2 + kap·t).
-/

open Real

namespace ElectronYieldOfAThinFilm

/-- The film's yield per I₀G, written with kap as (1 − exp(−kap·t))/(kap·L), equals its form in terms of the ratio le/L. -/
theorem film_yield_eq_depth_ratio_form (t L le Yf kap : ℝ) (ht : 0 < t) (hL : 0 < L) (hle : 0 < le)
    (eYf : Yf = le / L / (1 + le / L) * (1 - exp ((-t) * (1 / le + 1 / L))))
    (ekap : kap = 1 / le + 1 / L) :
    (1 - exp ((-kap) * t)) / (kap * L) = Yf := by
  subst ekap eYf
  field_simp

/-- The lower bound (1/k)·(1 − 2/(2 + k·t)) on the mean depth of origin equals t/(2 + k·t). -/
theorem mean_depth_lower_bound_simplified (t k : ℝ) (ht : 0 < t) (hk : 0 < k) :
    1 / k * (1 - 2 / (2 + k * t)) = t / (2 + k * t) := by
  field_simp
  ring

/-- The lower bound t/(2 + kap·t) on the mean depth of origin, divided by the attenuation depth L, equals 1/(1 + L/le + 2L/t). -/
theorem mean_depth_lower_bound_div_attenuation_depth (t L le kap : ℝ) (ht : 0 < t) (hL : 0 < L) (hle : 0 < le) (ekap : kap = 1 / le + 1 / L) :
    t / (L * (2 + kap * t)) = 1 / (1 + L / le + 2 * L / t) := by
  subst ekap
  field_simp
  ring

end ElectronYieldOfAThinFilm
